import Mathlib

/-!
# Second-order desorption of deuterium from Cu(111): coverage curve and two identities for the peak coverage

Deuterium atoms on Cu(111) recombine and desorb during heating. The coverage θ (D atoms per surface copper atom) is assumed to obey −dθ/dt = ν₂θ²·exp(−E/(RT)), with constant prefactor ν₂, constant molar energy E > 0, gas constant R and no readsorption. The run starts in the limit T → 0 with coverage th0.

If 1/T falls linearly in time, the Arrhenius factor grows by a factor e in a constant time ta. With t the time measured from the desorption peak, ν₂·exp(−E/(RT)) equals exp(t/ta)/(th0·ta).

If instead T rises linearly, the peak coverage depends on a temperature integral containing the factor 1/(1 + u)², where u = Tₚ/T − 1 and T is a temperature below the peak temperature Tₚ. Two polynomial identities serve to bound this factor by 1 − 2u from below and 1 − 2u + 3u² from above.
-/

open Real

namespace SecondOrderDesorptionOfDeuteriumFrom

/-- For positive th0 and ta, the coverage θ(t) = th0/(1 + exp(t/ta)) satisfies the second-order rate law −dθ/dt = θ²·exp(t/ta)/(th0·ta). -/
theorem logistic_coverage_satisfies_second_order_rate_law (th0 ta t : ℝ) (hth0 : 0 < th0) (hta : 0 < ta) :
    -deriv (fun t ↦ th0 / (1 + exp (t / ta))) t = (th0 / (1 + exp (t / ta))) ^ 2 * exp (t / ta) / (th0 * ta) := by
  have hder : HasDerivAt (fun t ↦ th0 / (1 + exp (t / ta))) _ t :=
    (hasDerivAt_const _ th0).fun_div (((hasDerivAt_id' _).div_const ta).exp.const_add 1) (by positivity)
  rw [hder.deriv]
  field_simp
  ring

/-- For u > 0, the linear approximation 1 − 2u to the factor 1/(1 + u)², multiplied by (1 + u)², equals 1 − 3u² − 2u³. -/
theorem linear_approximation_times_one_add_sq (u : ℝ) (hu : 0 < u) :
    (1 - 2 * u) * (1 + u) ^ 2 = 1 - 3 * u ^ 2 - 2 * u ^ 3 := by
  ring

/-- For u > 0, the quadratic approximation 1 − 2u + 3u² to the factor 1/(1 + u)², multiplied by (1 + u)², equals 1 + 4u³ + 3u⁴. -/
theorem quadratic_approximation_times_one_add_sq (u : ℝ) (hu : 0 < u) :
    (1 - 2 * u + 3 * u ^ 2) * (1 + u) ^ 2 = 1 + 4 * u ^ 3 + 3 * u ^ 4 := by
  ring

end SecondOrderDesorptionOfDeuteriumFrom
